import Mathlib

/-!
# Graphene on a polar substrate: displacement jump and surface-phonon factor

A graphene sheet lies at z = 0 between a medium above and a polar substrate below. Retardation and damping are neglected. All permittivities are relative to ε₀.

In the first theorem, k is the in-plane wavevector, and et and e2 are the permittivities above and below the sheet. The potential, divided by its value at the sheet, varies with height z as exp(−kz) above and exp(kz) below.

In the second theorem, t is the permittivity of the medium above, taken as independent of frequency. The substrate has one lattice oscillator and the permittivity ei + de/(1 − y), where ei is its high-frequency value, de is the static value minus the high-frequency value, and y = (ω/ω_TO)² is the squared ratio of the frequency ω to the transverse phonon frequency ω_TO.
-/

open Real

namespace GrapheneOnAPolarSubstrateDisplacement

/-- The normal displacement just above the sheet minus that just below it, per unit of ε₀ times the sheet potential, equals the wavevector times the sum of the two permittivities. -/
theorem displacement_jump_at_sheet (k et e2 : ℝ) (hk : 0 < k) (het : 0 < et) (he2 : 0 < e2) :
    (-et) * deriv (fun z ↦ exp ((-k) * z)) 0 + e2 * deriv (fun z ↦ exp (k * z)) 0 = k * (et + e2) := by
  have hder1 : HasDerivAt (fun z ↦ exp ((-k) * z)) _ 0 :=
    ((hasDerivAt_id' _).const_mul (-k)).exp
  have hder2 : HasDerivAt (fun z ↦ exp (k * z)) _ 0 :=
    ((hasDerivAt_id' _).const_mul k).exp
  rw [hder1.deriv, hder2.deriv]
  simp
  ring

/-- Away from the transverse phonon frequency, the sum of the permittivities above and below the sheet equals its high-frequency value times (y − s)/(y − 1). Here s is the static permittivity sum divided by the high-frequency one, which is the squared surface-phonon frequency in units of ω_TO². -/
theorem permittivity_sum_eq_surface_phonon_form (y t ei de : ℝ) (hy : 0 < y) (ht : 0 < t) (hei : 0 < ei) (hde : 0 < de) (hne : 1 - y ≠ 0)
    (hne1 : y - 1 ≠ 0) :
    t + ei + de / (1 - y) = (t + ei) * (y - (ei + de + t) / (ei + t)) / (y - 1) := by
  field_simp
  ring

end GrapheneOnAPolarSubstrateDisplacement
